import Mathlib

/-!
# Thermomigration against back stress in a confined Sn microbump

A Sn microbump carries heat but no current, and its ends block atomic flux. The stationary flux therefore vanishes: w·dσ/dz = (q/T)·dT/dz, with σ the hydrostatic stress (tension positive), T the temperature, z the distance from the cold end, and constant heat of transport q and atomic volume w. Tc is the cold-end temperature, and G the gradient of a linear profile T = Tc + G·z.

A temperature difference t between the ends sustains the hot-minus-cold stress difference p·ln(1 + t/Tc), where p = q/w. The slope p is fitted by least squares to three stress differences b1, b2, b3, with equal, independent uncertainties, at error-free temperature differences ΔT₁, ΔT₂, ΔT₃. The abscissae a1, a2, a3 are the corresponding values of ln(1 + ΔTᵢ/Tc). All variables in the theorems are positive.
-/

open Real

namespace ThermomigrationAgainstBackStressInA

/-- For the linear temperature profile T = Tc + G·z, the stress profile (q/w)·ln(1 + G·z/Tc) satisfies the zero-flux condition: w times the stress gradient equals q·G/(Tc + G·z). -/
theorem log_stress_profile_satisfies_zero_flux (z G Tc q w : ℝ) (hz : 0 < z) (hG : 0 < G) (hTc : 0 < Tc) (hq : 0 < q) (hw : 0 < w) :
    w * deriv (fun z ↦ q / w * log (1 + G * z / Tc)) z = q * G / (Tc + G * z) := by
  have hder : HasDerivAt (fun z ↦ q / w * log (1 + G * z / Tc)) _ z :=
    (((((hasDerivAt_id' _).const_mul G).div_const Tc).const_add 1).log (by positivity)).const_mul (q / w)
  rw [hder.deriv]
  field_simp

/-- The squared partial derivatives of the least-squares slope (a1·b1 + a2·b2 + a3·b3)/(a1² + a2² + a3²) with respect to the stress differences b1, b2, b3 sum to 1/(a1² + a2² + a3²). -/
theorem sum_sq_sensitivities_of_fitted_slope (a1 a2 a3 b1 b2 b3 : ℝ) (ha1 : 0 < a1) (ha2 : 0 < a2) (ha3 : 0 < a3) (hb1 : 0 < b1)
    (hb2 : 0 < b2) (hb3 : 0 < b3) :
    (deriv (fun b1 ↦ (a1 * b1 + a2 * b2 + a3 * b3) / (a1 ^ 2 + a2 ^ 2 + a3 ^ 2)) b1) ^ 2 + (deriv (fun b2 ↦ (a1 * b1 + a2 * b2 + a3 * b3) / (a1 ^ 2 + a2 ^ 2 + a3 ^ 2)) b2) ^ 2 + (deriv (fun b3 ↦ (a1 * b1 + a2 * b2 + a3 * b3) / (a1 ^ 2 + a2 ^ 2 + a3 ^ 2)) b3) ^ 2 = 1 / (a1 ^ 2 + a2 ^ 2 + a3 ^ 2) := by
  have hder1 : HasDerivAt (fun b1 ↦ (a1 * b1 + a2 * b2 + a3 * b3) / (a1 ^ 2 + a2 ^ 2 + a3 ^ 2)) _ b1 :=
    ((((hasDerivAt_id' _).const_mul a1).add_const (a2 * b2)).add_const (a3 * b3)).div_const (a1 ^ 2 + a2 ^ 2 + a3 ^ 2)
  have hder2 : HasDerivAt (fun b2 ↦ (a1 * b1 + a2 * b2 + a3 * b3) / (a1 ^ 2 + a2 ^ 2 + a3 ^ 2)) _ b2 :=
    ((((hasDerivAt_id' _).const_mul a2).const_add (a1 * b1)).add_const (a3 * b3)).div_const (a1 ^ 2 + a2 ^ 2 + a3 ^ 2)
  have hder3 : HasDerivAt (fun b3 ↦ (a1 * b1 + a2 * b2 + a3 * b3) / (a1 ^ 2 + a2 ^ 2 + a3 ^ 2)) _ b3 :=
    (((hasDerivAt_id' _).const_mul a3).const_add (a1 * b1 + a2 * b2)).div_const (a1 ^ 2 + a2 ^ 2 + a3 ^ 2)
  rw [hder1.deriv, hder2.deriv, hder3.deriv]
  field_simp

/-- At fixed p and Tc, the derivative of the stationary stress difference p·ln(1 + t/Tc) with respect to the temperature difference t is p/(Tc + t), that is, p divided by the hot-end temperature. -/
theorem deriv_stress_difference_wrt_temperature_difference (Tc p t : ℝ) (hTc : 0 < Tc) (hp : 0 < p) (ht : 0 < t) :
    deriv (fun t ↦ p * log (1 + t / Tc)) t = p / (Tc + t) := by
  have hder : HasDerivAt (fun t ↦ p * log (1 + t / Tc)) _ t :=
    ((((hasDerivAt_id' _).div_const Tc).const_add 1).log (by positivity)).const_mul p
  rw [hder.deriv]
  field_simp

end ThermomigrationAgainstBackStressInA
